import Mathlib

/-!
# Voltage Acceleration of Tunnel Junction Breakdown under Self-Heating

A magnetic tunnel junction is stressed at constant voltage of magnitude v until it breaks down. Its resistance r is constant, so it dissipates the power v²/r. The junction is at its steady temperature Tv = t0 + q·v²/r throughout the stress, where t0 is the ambient temperature and q the constant thermal resistance (temperature rise per dissipated power); both temperatures are absolute.

The lifetime, the time by which a fraction 1 − 1/e of identical junctions has broken down, is assumed to be tau·exp(−g·v + ea/(kb·Tv)). Here tau is the constant time prefactor, g the isothermal voltage acceleration, ea the activation energy and kb the Boltzmann constant. The log lifetime is the natural logarithm log tau − g·v + ea/(kb·Tv). Voltage derivatives are taken at fixed t0, and derivatives with respect to t0 at fixed v.
-/

open Real

namespace VoltageAccelerationOfTunnelJunctionBreakdown

/-- At fixed ambient temperature, the derivative of the junction temperature with respect to voltage is 2·q·v/r. -/
theorem deriv_junction_temperature_wrt_voltage (v r q t0 : ℝ) (hv : 0 < v) (hr : 0 < r) (hq : 0 < q) (ht0 : 0 < t0) :
    deriv (fun v ↦ t0 + q * v ^ 2 / r) v = 2 * q * v / r := by
  have hder : HasDerivAt (fun v ↦ t0 + q * v ^ 2 / r) _ v :=
    ((((hasDerivAt_id' _).fun_pow 2).const_mul q).div_const r).const_add t0
  rw [hder.deriv]
  ring

/-- At fixed ambient temperature, the negative voltage derivative of the log lifetime equals the isothermal acceleration g plus the thermal term 2·ea·q·v/(kb·Tv²·r). -/
theorem neg_voltage_slope_eq_acceleration_add_thermal_term (v r q t0 ea g kb tau Tv : ℝ) (hv : 0 < v) (hr : 0 < r) (hq : 0 < q) (ht0 : 0 < t0)
    (hea : 0 < ea) (hg : 0 < g) (hkb : 0 < kb) (htau : 0 < tau)
    (eTv : Tv = t0 + q * v ^ 2 / r) :
    -deriv (fun v ↦ log tau - g * v + ea / (kb * (t0 + q * v ^ 2 / r))) v = g + 2 * ea * q * v / (kb * Tv ^ 2 * r) := by
  subst eTv
  have hder : HasDerivAt (fun v ↦ log tau - g * v + ea / (kb * (t0 + q * v ^ 2 / r))) _ v :=
    (((hasDerivAt_id' _).const_mul g).const_sub (log tau)).fun_add ((hasDerivAt_const _ ea).fun_div ((((((hasDerivAt_id' _).fun_pow 2).const_mul q).div_const r).const_add t0).const_mul kb) (by positivity))
  rw [hder.deriv]
  field_simp
  ring

/-- The apparent activation energy at fixed voltage, which is the derivative of the log lifetime with respect to t0 divided by the derivative of 1/(kb·t0) with respect to t0, equals ea·(t0/Tv)². -/
theorem apparent_activation_energy_eq_mul_temperature_ratio_sq (v r q t0 ea g kb tau Tv : ℝ) (hv : 0 < v) (hr : 0 < r) (hq : 0 < q) (ht0 : 0 < t0)
    (hea : 0 < ea) (hg : 0 < g) (hkb : 0 < kb) (htau : 0 < tau)
    (hne : deriv (fun t0 ↦ 1 / (kb * t0)) t0 ≠ 0) (eTv : Tv = t0 + q * v ^ 2 / r) :
    deriv (fun t0 ↦ log tau - g * v + ea / (kb * (t0 + q * v ^ 2 / r))) t0 / deriv (fun t0 ↦ 1 / (kb * t0)) t0 = ea * (t0 / Tv) ^ 2 := by
  subst eTv
  have hder1 : HasDerivAt (fun t0 ↦ log tau - g * v + ea / (kb * (t0 + q * v ^ 2 / r))) _ t0 :=
    ((hasDerivAt_const _ ea).fun_div (((hasDerivAt_id' _).add_const (q * v ^ 2 / r)).const_mul kb) (by positivity)).const_add (log tau - g * v)
  have hder2 : HasDerivAt (fun t0 ↦ 1 / (kb * t0)) _ t0 :=
    (hasDerivAt_const _ 1).fun_div ((hasDerivAt_id' _).const_mul kb) (by positivity)
  rw [hder1.deriv, hder2.deriv]
  field_simp
  ring

/-- Let E be the apparent activation energy, the ratio of the t0-derivatives of the log lifetime and of 1/(kb·t0). Subtracting 2·E·q·v/(kb·t0²·r) from the negative voltage derivative of the log lifetime gives the isothermal acceleration g. -/
theorem acceleration_from_neg_voltage_slope_and_apparent_energy (v r q t0 ea g kb tau : ℝ) (hv : 0 < v) (hr : 0 < r) (hq : 0 < q) (ht0 : 0 < t0)
    (hea : 0 < ea) (hg : 0 < g) (hkb : 0 < kb) (htau : 0 < tau)
    (hne : deriv (fun t0 ↦ 1 / (kb * t0)) t0 ≠ 0) :
    (-deriv (fun v ↦ log tau - g * v + ea / (kb * (t0 + q * v ^ 2 / r))) v) - 2 * (deriv (fun t0 ↦ log tau - g * v + ea / (kb * (t0 + q * v ^ 2 / r))) t0 / deriv (fun t0 ↦ 1 / (kb * t0)) t0) * q * v / (kb * t0 ^ 2 * r) = g := by
  have hder1 : HasDerivAt (fun v ↦ log tau - g * v + ea / (kb * (t0 + q * v ^ 2 / r))) _ v :=
    (((hasDerivAt_id' _).const_mul g).const_sub (log tau)).fun_add ((hasDerivAt_const _ ea).fun_div ((((((hasDerivAt_id' _).fun_pow 2).const_mul q).div_const r).const_add t0).const_mul kb) (by positivity))
  have hder2 : HasDerivAt (fun t0 ↦ log tau - g * v + ea / (kb * (t0 + q * v ^ 2 / r))) _ t0 :=
    ((hasDerivAt_const _ ea).fun_div (((hasDerivAt_id' _).add_const (q * v ^ 2 / r)).const_mul kb) (by positivity)).const_add (log tau - g * v)
  have hder3 : HasDerivAt (fun t0 ↦ 1 / (kb * t0)) _ t0 :=
    (hasDerivAt_const _ 1).fun_div ((hasDerivAt_id' _).const_mul kb) (by positivity)
  rw [hder1.deriv, hder2.deriv, hder3.deriv]
  field_simp
  ring

end VoltageAccelerationOfTunnelJunctionBreakdown
